import Mathlib

/-!
# A heated linear elastic bar pushing on a spring

A uniform, linearly elastic bar of length L, cross-section A and Young modulus Y is supported at one end. Heating gives it a free strain e, and its other end pushes on a load. The bar has stiffness ka = YA/L and free displacement u0 = eL. On a rigid support, at end displacement u, it exerts the force ka(u0 − u) and holds the elastic energy ka(u0 − u)²/2. A load spring of stiffness k, relaxed when the bar is cold and unstressed, stores ku²/2. The forces balance at u = us = ka·u0/(k + ka). With the stiffness ratio x = k/ka, the spring then stores (ka·u0²/2)·x/(1 + x)². If the support instead yields with stiffness ks, it retreats by Fs/ks, where Fs is the force on the load. All stiffnesses and u0 are positive.
-/

open Real

namespace AHeatedLinearElasticBarPushing

/-- For a positive stiffness ratio x, the factor x/(1 + x)² in the stored spring energy falls short of 1/4 by exactly (1 − x)²/(4(1 + x)²). -/
theorem quarter_minus_spring_energy_factor_eq_square (x : ℝ) (hx : 0 < x) :
    1 / 4 - x / (1 + x) ^ 2 = (1 - x) ^ 2 / (4 * (1 + x) ^ 2) := by
  field_simp
  ring

/-- At the equilibrium displacement us, the elastic energy of the bar is k/ka times the energy stored in the spring. -/
theorem bar_energy_eq_stiffness_ratio_mul_spring_energy (k ka u0 us : ℝ) (hk : 0 < k) (hka : 0 < ka) (hu0 : 0 < u0)
    (eus : us = ka * u0 / (k + ka)) :
    ka * (u0 - us) ^ 2 / 2 = k / ka * k * us ^ 2 / 2 := by
  subst eus
  field_simp
  ring

/-- The derivative of the total elastic energy of bar and spring with respect to the end displacement u vanishes at u = us. -/
theorem total_elastic_energy_stationary_at_equilibrium (k ka u0 us : ℝ) (hk : 0 < k) (hka : 0 < ka) (hu0 : 0 < u0)
    (eus : us = ka * u0 / (k + ka)) :
    deriv (fun u ↦ ka * (u0 - u) ^ 2 / 2 + k * u ^ 2 / 2) us = 0 := by
  subst eus
  have hder : HasDerivAt (fun u ↦ ka * (u0 - u) ^ 2 / 2 + k * u ^ 2 / 2) _ (ka * u0 / (k + ka)) :=
    (((((hasDerivAt_id' _).const_sub u0).fun_pow 2).const_mul ka).div_const 2).fun_add ((((hasDerivAt_id' _).fun_pow 2).const_mul k).div_const 2)
  rw [hder.deriv]
  field_simp
  ring

/-- At the displacement 2·us, the total elastic energy of the hot bar and the spring equals ka·u0²/2, its value at zero displacement. -/
theorem total_elastic_energy_at_twice_equilibrium_eq_blocked_energy (k ka u0 us : ℝ) (hk : 0 < k) (hka : 0 < ka) (hu0 : 0 < u0)
    (eus : us = ka * u0 / (k + ka)) :
    ka * (u0 - 2 * us) ^ 2 / 2 + k * (2 * us) ^ 2 / 2 = ka * u0 ^ 2 / 2 := by
  subst eus
  field_simp
  ring

/-- For a positive end displacement u, the force Fs = (ka·ks/(ka + ks))·(u0 − u), formed with the series stiffness of bar and support, satisfies the force equation of the bar on a yielding support, Fs = ka(u0 − u − Fs/ks). -/
theorem series_stiffness_force_solves_yielding_support_equation (u ka ks u0 Fs : ℝ) (hu : 0 < u) (hka : 0 < ka) (hks : 0 < ks) (hu0 : 0 < u0)
    (eFs : Fs = ka * ks / (ka + ks) * (u0 - u)) :
    Fs = ka * (u0 - u - Fs / ks) := by
  subst eFs
  field_simp
  ring

end AHeatedLinearElasticBarPushing
